import Mathlib

/-!
# Matching an inverse-square potential to a screened Coulomb potential

A classical elastic collision between an ion and an atom, such as a Ga ion striking an atom of GaAs, is modelled by the screened Coulomb potential V(r) = κ·exp(−r/a)/r. Here r is the distance between the two particles, a > 0 is the screening length, and κ = Z₁Z₂qₑ²/(4πε₀), with atomic numbers Z₁ and Z₂ and elementary charge qₑ. To estimate the error of the impulse approximation, this potential is replaced by an inverse-square potential C/r², whose deflection angle has a closed form. The fit is made at r = a, with C = κ·a·exp(−1). In the theorems both potentials are divided by the common factor κ, so they appear as exp(−r/a)/r and a·exp(−1)/r². Derivatives are taken with respect to r at fixed a.
-/

open Real

namespace MatchingAnInverseSquarePotentialTo

/-- At the screening length r = a, the screened Coulomb potential exp(−r/a)/r and the inverse-square fit a·exp(−1)/r² have the same value. -/
theorem screened_coulomb_and_inverse_square_values_match (a : ℝ) (ha : 0 < a) :
    exp ((-a) / a) / a = a * exp (-1) / a ^ 2 := by
  field_simp

/-- At the screening length r = a, the screened Coulomb potential exp(−r/a)/r and the inverse-square fit a·exp(−1)/r² have the same derivative with respect to r. -/
theorem screened_coulomb_and_inverse_square_slopes_match (a : ℝ) (ha : 0 < a) :
    deriv (fun r ↦ exp ((-r) / a) / r) a = deriv (fun r ↦ a * exp (-1) / r ^ 2) a := by
  have hder1 : HasDerivAt (fun r ↦ exp ((-r) / a) / r) _ a :=
    ((hasDerivAt_id' _).fun_neg.div_const a).exp.fun_div (hasDerivAt_id' _) (by positivity)
  have hder2 : HasDerivAt (fun r ↦ a * exp (-1) / r ^ 2) _ a :=
    (hasDerivAt_const _ (a * exp (-1))).fun_div ((hasDerivAt_id' _).fun_pow 2) (by positivity)
  rw [hder1.deriv, hder2.deriv]
  field_simp
  ring

end MatchingAnInverseSquarePotentialTo
